import Mathlib

/-!
# Thermal runaway of a deposit in a reactive cleaning gas: Arrhenius exponent and turning points

A deposit reacts exothermically with a cleaning gas, without depletion. Deposit and wall share one temperature T. Per area, heat is released at the Arrhenius rate q₀·exp[(E/R)(1/T₀ − 1/T)] and lost at the rate U(T − T₀). Here T₀ is the temperature of the surroundings, E the molar activation energy, R the gas constant and U a constant heat-loss coefficient.

In the theorems, e1 is ε = RT₀/E and x is the reduced temperature rise θ = (T − T₀)/(εT₀), so T/T₀ = 1+εθ. A rise θ is steady when ψ = q₀E/(URT₀²) equals Ψ(θ) = θ·exp(−θ/(1+εθ)). For ε < 1/4, this curve has two turning points, where u = T/T₀ satisfies u = 1+εu²; the first marks the runaway threshold. The variable sq is s = √(1−4ε), so (1−sq²)/4 is ε.
-/

open Real

namespace ThermalRunawayOfADepositIn

/-- For θ > 0 and ε > 0, the Arrhenius exponent (E/R)(1/T₀ − 1/T), written as (1 − 1/(1 + εθ))/ε, equals θ/(1 + εθ). -/
theorem arrhenius_exponent_in_reduced_variables (x e1 : ℝ) (hx : 0 < x) (he1 : 0 < e1) :
    (1 - 1 / (1 + e1 * x)) / e1 = x / (1 + e1 * x) := by
  field_simp
  ring

/-- For θ > 0 and ε > 0, the derivative of ln Ψ = ln θ − θ/(1 + εθ) with respect to θ is (ε²θ² − (1 − 2ε)θ + 1)/(θ(1 + εθ)²). -/
theorem log_derivative_of_steady_state_curve (x e1 : ℝ) (hx : 0 < x) (he1 : 0 < e1) :
    deriv (fun x ↦ log x - x / (1 + e1 * x)) x = (e1 ^ 2 * x ^ 2 - (1 - 2 * e1) * x + 1) / (x * (1 + e1 * x) ^ 2) := by
  have hder : HasDerivAt (fun x ↦ log x - x / (1 + e1 * x)) _ x :=
    ((hasDerivAt_id' _).log (by positivity)).fun_sub ((hasDerivAt_id' _).fun_div (((hasDerivAt_id' _).const_mul e1).const_add 1) (by positivity))
  rw [hder.deriv]
  field_simp
  ring

/-- For s > 0 and ε = (1 − s²)/4, the temperature ratio u = 2/(1 + s) satisfies the turning-point equation 1 + εu² = u. -/
theorem temperature_ratio_solves_turning_point_equation (sq : ℝ) (hsq : 0 < sq) :
    1 + (1 - sq ^ 2) / 4 * (2 / (1 + sq)) ^ 2 = 2 / (1 + sq) := by
  field_simp
  ring

end ThermalRunawayOfADepositIn
